import Mathlib

/-!
# Transconductance and period jitter of a CMOS inverter ring

A ring of n identical CMOS inverters, n odd, oscillates at frequency q. Each period consists of n falling and n rising transitions, each with a mean delay of 1/(2·n·q). The transistors obey the square law: at gate overdrive x (supply voltage minus threshold magnitude), the saturation current is bb·x²/2, with the same coefficient bb and threshold magnitude for both types. During a delay the switching current ii is constant. V is the supply voltage, and w is Boltzmann's constant times temperature. The factors g1 and g2 scale the white channel noise of the n- and p-transistors. Timing errors come from this noise and from the thermal noise voltage stored on each load capacitor before a transition. They are taken to first order, and all contributions are independent, so their variances add.
-/

open Real

namespace TransconductanceAndPeriodJitterOfA

/-- The transconductance of a saturated square-law transistor, the derivative of its current with respect to the gate overdrive x, is twice the current divided by the overdrive. -/
theorem transconductance_eq_two_mul_current_div_overdrive (x bb : ℝ) (hx : 0 < x) (hbb : 0 < bb) :
    deriv (fun x ↦ bb * x ^ 2 / 2) x = 2 * (bb * x ^ 2 / 2) / x := by
  have hder : HasDerivAt (fun x ↦ bb * x ^ 2 / 2) _ x :=
    (((hasDerivAt_id' _).fun_pow 2).const_mul bb).div_const 2
  rw [hder.deriv]
  field_simp
  ring

/-- The timing variances of n falling and n rising delays, each lasting 1/(2·n·q), add up to the period variance 2·w/(ii·q)·((g1 + g2)/x + 1/V), in which the number of inverters no longer appears. -/
theorem period_variance_eq_without_stage_number (x w n q ii V g1 g2 : ℝ) (hx : 0 < x) (hw : 0 < w) (hn : 0 < n) (hq : 0 < q)
    (hii : 0 < ii) (hV : 0 < V) (hg1 : 0 < g1) (hg2 : 0 < g2) :
    n * (4 * w * (g1 + g2) / (ii * x) + 4 * w / (ii * V)) / (2 * n * q) = 2 * w / (ii * q) * ((g1 + g2) / x + 1 / V) := by
  field_simp
  ring

end TransconductanceAndPeriodJitterOfA
